import Mathlib

/-!
# Electromigration in a copper line with parallel diffusion paths

An electric field drives copper atoms along a line of width ws and height hs. A thin liner of thickness dl covers both sidewalls and the bottom; overlaps at corners are neglected. In one diffusion path, atoms make jumps of length aj along the line, at rate Gj in each direction without a force. A force Fj along the line tilts the barriers symmetrically; tk is the thermal energy kT, and b is 1/kT.

Three paths act in parallel, with the same field and atomic density and effective charges of one sign. Path k (1, 2, 3) has activation energy qk and weight ak, the magnitude of geometric factor × effective charge number × diffusivity prefactor, all independent of temperature. Ms, the sum of ak·exp(−qk·b), is the magnitude of the line's effective charge–diffusivity product. m1 is the mean of the qk weighted by each path's share of Ms.
-/

open Real

namespace ElectromigrationInACopperLineWith

/-- The cross-sectional area of the liner on two sidewalls and the bottom, divided by the area of the line, equals the liner thickness times (2/width + 1/height). -/
theorem liner_area_fraction (ws hs dl : ℝ) (hws : 0 < ws) (hhs : 0 < hs) (hdl : 0 < dl) :
    (2 * hs + ws) * dl / (ws * hs) = dl * (2 / ws + 1 / hs) := by
  field_simp

/-- The derivative of the mean drift velocity with respect to the force, taken at zero force, is the jump rate times the squared jump length, divided by kT. -/
theorem deriv_drift_velocity_at_zero_force (aj Gj tk : ℝ) (haj : 0 < aj) (hGj : 0 < Gj) (htk : 0 < tk) :
    deriv (fun Fj ↦ aj * Gj * (exp (Fj * aj / (2 * tk)) - exp ((-Fj) * aj / (2 * tk)))) 0 = Gj * aj ^ 2 / tk := by
  have hder : HasDerivAt (fun Fj ↦ aj * Gj * (exp (Fj * aj / (2 * tk)) - exp ((-Fj) * aj / (2 * tk)))) _ 0 :=
    ((((hasDerivAt_id' _).mul_const aj).div_const (2 * tk)).exp.fun_sub (((hasDerivAt_id' _).fun_neg.mul_const aj).div_const (2 * tk)).exp).const_mul (aj * Gj)
  rw [hder.deriv]
  simp
  ring

/-- The negative derivative of ln Ms with respect to 1/kT is the mean of the three activation energies, weighted by the paths' shares of Ms. -/
theorem apparent_activation_energy_eq_weighted_mean (a1 a2 a3 q1 q2 q3 b Ms m1 : ℝ) (ha1 : 0 < a1) (ha2 : 0 < a2) (ha3 : 0 < a3)
    (hq1 : 0 < q1) (hq2 : 0 < q2) (hq3 : 0 < q3) (hb : 0 < b)
    (eMs : Ms = a1 * exp ((-q1) * b) + a2 * exp ((-q2) * b) + a3 * exp ((-q3) * b))
    (em1 : m1 = (a1 * q1 * exp ((-q1) * b) + a2 * q2 * exp ((-q2) * b) + a3 * q3 * exp ((-q3) * b)) / Ms) :
    -deriv (fun b ↦ log (a1 * exp ((-q1) * b) + a2 * exp ((-q2) * b) + a3 * exp ((-q3) * b))) b = m1 := by
  subst em1 eMs
  have hder : HasDerivAt (fun b ↦ log (a1 * exp ((-q1) * b) + a2 * exp ((-q2) * b) + a3 * exp ((-q3) * b))) _ b :=
    (((((hasDerivAt_id' _).const_mul (-q1)).exp.const_mul a1).fun_add (((hasDerivAt_id' _).const_mul (-q2)).exp.const_mul a2)).fun_add (((hasDerivAt_id' _).const_mul (-q3)).exp.const_mul a3)).log (by positivity)
  rw [hder.deriv]
  ring

end ElectromigrationInACopperLineWith
